import Mathlib

/-!
# Flat-band voltage and film charge in a metal–insulator–GaN capacitor

A metal gate, an insulating film and a GaN layer form a one-dimensional capacitor at flat band, so the field in the semiconductor is zero. The film has thickness w, permittivity ea and uniform charge density ra; its interface with the semiconductor carries the charge Qa per area. The position x is measured from the gate, and the field is positive away from the gate.

In a series of films that differ only in thickness, the flat-band voltage at thickness p is A + B·p + C·p². Without further charge in the film, A is the work function of the gate minus that of the semiconductor, divided by the elementary charge. B is −(interface charge per area)/permittivity, and C is −(charge density)/(2·permittivity). Positive B and C thus mean negative charges. p1, p2 and p3 are different film thicknesses.
-/

open Real

namespace FlatBandVoltageAndFilmCharge

/-- The derivative of the film field −(Qa + ra·(w − x))/ea with respect to the position x is ra/ea. This is the value that Gauss's law gives for the uniform charge density ra. -/
theorem deriv_film_field_eq_charge_density_div_permittivity (x w Qa ra ea : ℝ) (hx : 0 < x) (hw : 0 < w) (hQa : 0 < Qa) (hra : 0 < ra) (hea : 0 < ea) :
    deriv (fun x ↦ (-(Qa + ra * (w - x))) / ea) x = ra / ea := by
  have hder : HasDerivAt (fun x ↦ (-(Qa + ra * (w - x))) / ea) _ x :=
    ((((hasDerivAt_id' _).const_sub w).const_mul ra).const_add Qa).fun_neg.div_const ea
  rw [hder.deriv]
  ring

/-- For a flat-band voltage that is quadratic in the film thickness, the difference quotient between p2 and p3 minus the one between p1 and p2, divided by p3 − p1, equals the quadratic coefficient C. -/
theorem quadratic_coefficient_from_three_thicknesses (A B C p1 p2 p3 : ℝ) (hA : 0 < A) (hB : 0 < B) (hC : 0 < C) (hp1 : 0 < p1) (hp2 : 0 < p2)
    (hp3 : 0 < p3) (hne : p3 - p1 ≠ 0) (hne1 : p3 - p2 ≠ 0) (hne2 : p2 - p1 ≠ 0) :
    ((A + B * p3 + C * p3 ^ 2 - (A + B * p2 + C * p2 ^ 2)) / (p3 - p2) - (A + B * p2 + C * p2 ^ 2 - (A + B * p1 + C * p1 ^ 2)) / (p2 - p1)) / (p3 - p1) = C := by
  field_simp
  ring

/-- For the same quadratic dependence, the difference quotient of the flat-band voltage between p1 and p2, minus C·(p1 + p2), equals the linear coefficient B. -/
theorem linear_coefficient_from_two_thicknesses_and_quadratic_coefficient (A B C p1 p2 : ℝ) (hA : 0 < A) (hB : 0 < B) (hC : 0 < C) (hp1 : 0 < p1) (hp2 : 0 < p2)
    (hne : p2 - p1 ≠ 0) :
    (A + B * p2 + C * p2 ^ 2 - (A + B * p1 + C * p1 ^ 2)) / (p2 - p1) - C * (p1 + p2) = B := by
  field_simp
  ring

end FlatBandVoltageAndFilmCharge
